import Mathlib

/-!
# Steady etch rate of a random SiGe alloy: harmonic versus arithmetic mean

A random SiGe crystal, made of columns of atoms, is etched by Cl₂. Only a column's exposed atom can leave, with a rate constant fixed by its element, uncovering the atom beneath. Atoms neither swap places nor return.

Here u is the bulk Ge fraction, w the Ge fraction of exposed atoms, a and b the removal rate constants of Si and Ge, and t time. Both z and p denote the ratio b/a.

The removal rate per site is R = (1−w)a + wb. Ge enters the exposed layer at rate uR and leaves at rate wb, so dw/dt = uR − wb. The comments abbreviate ua + (1−u)b as λ. A fresh surface has w = u. Wrongly assuming that this persists gives the arithmetic mean (1−u)a + ub as the steady rate.
-/

open Real

namespace SteadyEtchRateOfARandom

/-- If the surface has the bulk composition, the Ge fraction of the etch products, ub/((1−u)a + ub), minus the bulk fraction u equals u(1−u)(b−a)/((1−u)a + ub). -/
theorem product_ge_excess_at_bulk_surface_composition (u a b : ℝ) (hu : 0 < u) (ha : 0 < a) (hb : 0 < b) (hne : (1 - u) * a + u * b ≠ 0) :
    u * b / ((1 - u) * a + u * b) - u = u * (1 - u) * (b - a) / ((1 - u) * a + u * b) := by
  field_simp
  ring

/-- The net Ge gain of the exposed layer, uR − wb, equals the rate ua(1−w) at which Si leaves and uncovers Ge, minus the rate (1−u)bw at which Ge leaves and uncovers Si. -/
theorem ge_balance_as_two_exchange_terms (u w a b : ℝ) (hu : 0 < u) (hw : 0 < w) (ha : 0 < a) (hb : 0 < b) :
    u * ((1 - w) * a + w * b) - w * b = u * a * (1 - w) - (1 - u) * b * w := by
  ring

/-- The net Ge gain of the exposed layer, uR − wb, equals ua − λw. -/
theorem ge_balance_linear_in_surface_fraction (u w a b : ℝ) (hu : 0 < u) (hw : 0 < w) (ha : 0 < a) (hb : 0 < b) :
    u * ((1 - w) * a + w * b) - w * b = u * a - (u * a + (1 - u) * b) * w := by
  ring

/-- The steady surface Ge fraction ua/λ equals u/b divided by (1−u)/a + u/b, which is the share of Ge in the mean residence time per atom. -/
theorem steady_ge_fraction_eq_residence_time_share (u a b : ℝ) (hu : 0 < u) (ha : 0 < a) (hb : 0 < b) (hne : u * a + (1 - u) * b ≠ 0)
    (hne1 : (1 - u) / a + u / b ≠ 0) :
    u * a / (u * a + (1 - u) * b) = u / b / ((1 - u) / a + u / b) := by
  grind

/-- At the steady surface Ge fraction w = ua/λ, the removal rate per site equals 1/((1−u)/a + u/b), the harmonic mean of the rate constants weighted by the bulk fractions. -/
theorem rate_at_steady_ge_fraction_eq_harmonic_mean (u a b : ℝ) (hu : 0 < u) (ha : 0 < a) (hb : 0 < b) (hne : u * a + (1 - u) * b ≠ 0)
    (hne1 : (1 - u) / a + u / b ≠ 0) :
    (1 - u * a / (u * a + (1 - u) * b)) * a + u * a / (u * a + (1 - u) * b) * b = 1 / ((1 - u) / a + u / b) := by
  grind

/-- The expression ab/λ for the steady rate equals the weighted harmonic mean 1/((1−u)/a + u/b). -/
theorem steady_rate_product_form_eq_harmonic_mean (u a b : ℝ) (hu : 0 < u) (ha : 0 < a) (hb : 0 < b) (hne : u * a + (1 - u) * b ≠ 0)
    (hne1 : (1 - u) / a + u / b ≠ 0) :
    a * b / (u * a + (1 - u) * b) = 1 / ((1 - u) / a + u / b) := by
  field_simp
  ring

/-- At the steady surface Ge fraction ua/λ, the ratio of exposed Ge to exposed Si is a/b times the bulk ratio u/(1−u). -/
theorem steady_surface_ge_to_si_ratio (u a b : ℝ) (hu : 0 < u) (ha : 0 < a) (hb : 0 < b)
    (hne : 1 - u * a / (u * a + (1 - u) * b) ≠ 0) (hne1 : u * a + (1 - u) * b ≠ 0)
    (hne2 : 1 - u ≠ 0) :
    u * a / (u * a + (1 - u) * b) / (1 - u * a / (u * a + (1 - u) * b)) = a / b * u / (1 - u) := by
  field_simp
  ring

/-- The surface Ge fraction w(t) = ua/λ + (u − ua/λ)·exp(−λt) satisfies dw/dt = ua − λw at every time t > 0. -/
theorem exponential_relaxation_solves_ge_balance (u a b t : ℝ) (hu : 0 < u) (ha : 0 < a) (hb : 0 < b) (ht : 0 < t)
    (hne : u * a + (1 - u) * b ≠ 0) :
    deriv (fun t ↦ u * a / (u * a + (1 - u) * b) + (u - u * a / (u * a + (1 - u) * b)) * exp ((-(u * a + (1 - u) * b)) * t)) t = u * a - (u * a + (1 - u) * b) * (u * a / (u * a + (1 - u) * b) + (u - u * a / (u * a + (1 - u) * b)) * exp ((-(u * a + (1 - u) * b)) * t)) := by
  have hder : HasDerivAt (fun t ↦ u * a / (u * a + (1 - u) * b) + (u - u * a / (u * a + (1 - u) * b)) * exp ((-(u * a + (1 - u) * b)) * t)) _ t :=
    (((hasDerivAt_id' _).const_mul (-(u * a + (1 - u) * b))).exp.const_mul (u - u * a / (u * a + (1 - u) * b))).const_add (u * a / (u * a + (1 - u) * b))
  rw [hder.deriv]
  field_simp
  ring

/-- The weighted arithmetic mean of the rate constants minus their weighted harmonic mean equals u(1−u)(b−a)²/λ. -/
theorem arithmetic_minus_harmonic_mean_rate (u a b : ℝ) (hu : 0 < u) (ha : 0 < a) (hb : 0 < b) (hne : (1 - u) / a + u / b ≠ 0)
    (hne1 : u * a + (1 - u) * b ≠ 0) :
    (1 - u) * a + u * b - 1 / ((1 - u) / a + u / b) = u * (1 - u) * (b - a) ^ 2 / (u * a + (1 - u) * b) := by
  grind

/-- The expression u(1−u)(b−a)²/λ² for the extra layers removed by the fast start of the etch reduces to u/(1−u) when the Si rate constant a is zero. -/
theorem excess_layers_when_si_cannot_leave (u b : ℝ) (hu : 0 < u) (hb : 0 < b) (hne : (u * 0 + (1 - u) * b) ^ 2 ≠ 0)
    (hne1 : 1 - u ≠ 0) :
    u * (1 - u) * (b - 0) ^ 2 / (u * 0 + (1 - u) * b) ^ 2 = u / (1 - u) := by
  field_simp
  ring

/-- With b = za, the weighted arithmetic mean of the rate constants times the reciprocal of their weighted harmonic mean equals 1 + u(1−u)(z−1)²/z. -/
theorem arithmetic_to_harmonic_rate_ratio (u a z : ℝ) (hu : 0 < u) (ha : 0 < a) (hz : 0 < z) :
    ((1 - u) * a + u * z * a) * ((1 - u) / a + u / (z * a)) = 1 + u * (1 - u) * (z - 1) ^ 2 / z := by
  field_simp
  ring

/-- The factor (p−1)²/p in the relative error of the arithmetic mean is unchanged when the ratio p of the rate constants is replaced by 1/p. -/
theorem error_factor_invariant_under_ratio_inversion (p : ℝ) (hp : 0 < p) :
    (1 / p - 1) ^ 2 / (1 / p) = (p - 1) ^ 2 / p := by
  field_simp
  ring

end SteadyEtchRateOfARandom
